import Mathlib

/-!
# Area ratio of back-to-back and shared-drift GaN switches

A bidirectional GaN switch can be two lateral transistors back to back (two drift sections, two gated sections) or one dual-gate switch with a shared drift (one drift section, two gated sections). Each drift section has length d and each gated section length a. The sheet resistance of a gated section is r times that of the drift. Contacts and metal add neither resistance nor area, and the electron density is uniform along each gated section in the on-state.

Q is the active area of the back-to-back pair divided by that of the shared-drift switch at equal on-resistance, Q = 4·(d + a)·(d + r·a)/[(d + 2a)·(d + 2r·a)]. Q1 is its value at r = 1. Ks = a·d/[(d + a)·(d + 2a)] is the gated share of the switch's resistance minus that of the pair's, both at r = 1.
-/

open Real

namespace AreaRatioOfBackToBack

/-- When the gated sections and the drift have the same sheet resistance (r = 1), the area ratio is 4·(d + a)²/(d + 2a)². -/
theorem area_ratio_at_equal_sheet_resistance (d a Q1 : ℝ) (hd : 0 < d) (ha : 0 < a) (eQ1 : Q1 = 4 * (d + a) ^ 2 / (d + 2 * a) ^ 2) :
    4 * (d + a) * (d + 1 * a) / ((d + 2 * a) * (d + 2 * 1 * a)) = Q1 := by
  subst eQ1
  ring

/-- For every positive r, the derivative of the logarithm of the area ratio with respect to r is a/(d + r·a) − 2a/(d + 2r·a). -/
theorem deriv_log_area_ratio (d a r : ℝ) (hd : 0 < d) (ha : 0 < a) (hr : 0 < r) :
    deriv (fun r ↦ log (4 * (d + a) * (d + r * a) / ((d + 2 * a) * (d + 2 * r * a)))) r = a / (d + r * a) - 2 * a / (d + 2 * r * a) := by
  have hder : HasDerivAt (fun r ↦ log (4 * (d + a) * (d + r * a) / ((d + 2 * a) * (d + 2 * r * a)))) _ r :=
    (((((hasDerivAt_id' _).mul_const a).const_add d).const_mul (4 * (d + a))).fun_div (((((hasDerivAt_id' _).const_mul 2).mul_const a).const_add d).const_mul (d + 2 * a)) (by positivity)).log (by positivity)
  rw [hder.deriv]
  field_simp

/-- At r = 1, the derivative of the area ratio with respect to r is −Q1·Ks. -/
theorem deriv_area_ratio_at_equal_sheet_resistance (d a Ks Q1 : ℝ) (hd : 0 < d) (ha : 0 < a) (eKs : Ks = a * d / ((d + a) * (d + 2 * a)))
    (eQ1 : Q1 = 4 * (d + a) ^ 2 / (d + 2 * a) ^ 2) :
    deriv (fun r ↦ 4 * (d + a) * (d + r * a) / ((d + 2 * a) * (d + 2 * r * a))) 1 = (-Q1) * Ks := by
  subst eQ1 eKs
  have hder : HasDerivAt (fun r ↦ 4 * (d + a) * (d + r * a) / ((d + 2 * a) * (d + 2 * r * a))) _ 1 :=
    ((((hasDerivAt_id' _).mul_const a).const_add d).const_mul (4 * (d + a))).fun_div (((((hasDerivAt_id' _).const_mul 2).mul_const a).const_add d).const_mul (d + 2 * a)) (by positivity)
  rw [hder.deriv]
  field_simp
  ring

/-- The coefficient Ks equals 1/(3 + d/a + 2a/d), so it depends on the drift length and the gated length only through their ratio. -/
theorem correction_coefficient_in_length_ratios (d a Ks : ℝ) (hd : 0 < d) (ha : 0 < a) (eKs : Ks = a * d / ((d + a) * (d + 2 * a))) :
    Ks = 1 / (3 + d / a + 2 * a / d) := by
  subst eKs
  field_simp
  ring

/-- For every positive r, the relative change of the area ratio from its value at equal sheet resistance is −(r − 1)·a·d/[(d + a)·(d + 2r·a)]. -/
theorem relative_change_of_area_ratio (d a r Q Q1 : ℝ) (hd : 0 < d) (ha : 0 < a) (hr : 0 < r)
    (eQ : Q = 4 * (d + a) * (d + r * a) / ((d + 2 * a) * (d + 2 * r * a)))
    (eQ1 : Q1 = 4 * (d + a) ^ 2 / (d + 2 * a) ^ 2) :
    Q / Q1 - 1 = (-(r - 1)) * a * d / ((d + a) * (d + 2 * r * a)) := by
  subst eQ1 eQ
  field_simp
  ring

end AreaRatioOfBackToBack
